import Mathlib

/-!
# Throughput of a supply-limited batch ALD reactor

A batch of W equal wafers receives n cycles of atomic layer deposition (ALD). The reaction is self-limiting and only precursor delivery adds load-dependent time, so a cycle lasts on average t + aW: t is the load-independent overhead, a the mean supply time per wafer and cycle. The throughput (wafers per process time) is P = W/(n(t + aW)), with ceiling 1/(na). With x = aW/t, the load in units of t/a, P is the fraction x/(1 + x) of the ceiling.

The flow f counts precursor molecules delivered per unit time; B is the mean number bound per wafer and cycle. If every delivered molecule binds, a = B/f. In an extension, r is the supply time per cycle for reactor walls and carrier, b the handling time per batch, and w the handling time per wafer. All variables are positive reals.
-/

open Real

namespace ThroughputOfASupplyLimitedBatch

/-- Raising the load from W to W + 1 wafers changes the throughput by t/(n(t + aW)(t + aW + a)). -/
theorem throughput_gain_from_one_more_wafer (W t a n : ℝ) (hW : 0 < W) (ht : 0 < t) (ha : 0 < a) (hn : 0 < n) :
    (W + 1) / (n * (t + a * (W + 1))) - W / (n * (t + a * W)) = t / (n * (t + a * W) * (t + a * W + a)) := by
  field_simp
  ring

/-- The ceiling 1/(na) minus the throughput at load W equals t/(na(t + aW)). -/
theorem gap_between_ceiling_and_throughput (W t a n : ℝ) (hW : 0 < W) (ht : 0 < t) (ha : 0 < a) (hn : 0 < n) :
    1 / (n * a) - W / (n * (t + a * W)) = t / (n * a * (t + a * W)) := by
  field_simp
  ring

/-- At the load W = t/a the throughput equals 1/(2na), half the ceiling. -/
theorem throughput_at_half_load_is_half_ceiling (t a n : ℝ) (ht : 0 < t) (ha : 0 < a) (hn : 0 < n) :
    t / a / (n * (t + a * (t / a))) = 1 / (2 * n * a) := by
  field_simp
  ring

/-- Doubling the reduced load from x to 2x multiplies the fraction x/(1 + x) of the ceiling by 2(1 + x)/(1 + 2x). -/
theorem gain_from_doubling_batch (x : ℝ) (hx : 0 < x) :
    2 * x / (1 + 2 * x) / (x / (1 + x)) = 2 * (1 + x) / (1 + 2 * x) := by
  field_simp

/-- At fixed W, n and a, the logarithmic derivative of the throughput with respect to the overhead, t·∂(ln P)/∂t, equals −t/(t + aW). This is minus the overhead's share of the mean cycle time. -/
theorem log_derivative_of_throughput_in_overhead (W t a n : ℝ) (hW : 0 < W) (ht : 0 < t) (ha : 0 < a) (hn : 0 < n) :
    t * deriv (fun t ↦ log (W / (n * (t + a * W)))) t = (-t) / (t + a * W) := by
  have hder : HasDerivAt (fun t ↦ log (W / (n * (t + a * W)))) _ t :=
    ((hasDerivAt_const _ W).fun_div (((hasDerivAt_id' _).add_const (a * W)).const_mul n) (by positivity)).log (by positivity)
  rw [hder.deriv]
  field_simp
  ring

/-- With a = B/f and fixed W, n, t and B, the logarithmic derivative of the throughput with respect to the flow, f·∂(ln P)/∂f, equals aW/(t + aW). This is the supply time's share of the mean cycle time. -/
theorem log_derivative_of_throughput_in_flow (W t n f B : ℝ) (hW : 0 < W) (ht : 0 < t) (hn : 0 < n) (hf : 0 < f) (hB : 0 < B) :
    f * deriv (fun f ↦ log (W / (n * (t + B * W / f)))) f = B / f * W / (t + B * W / f) := by
  have hder : HasDerivAt (fun f ↦ log (W / (n * (t + B * W / f)))) _ f :=
    ((hasDerivAt_const _ W).fun_div ((((hasDerivAt_const _ (B * W)).fun_div (hasDerivAt_id' _) (by positivity)).const_add t).const_mul n) (by positivity)).log (by positivity)
  rw [hder.deriv]
  field_simp
  ring

/-- The time per batch with reactor surfaces and handling, n(t + r + aW) + b + wW, equals n(t′ + a′W) with the effective overhead t′ = t + r + b/n and the effective time per wafer and cycle a′ = a + w/n. -/
theorem batch_time_with_reactor_surfaces_and_handling (W t a n r b w : ℝ) (hW : 0 < W) (ht : 0 < t) (ha : 0 < a) (hn : 0 < n) (hr : 0 < r)
    (hb : 0 < b) (hw : 0 < w) :
    n * (t + r + a * W) + b + w * W = n * (t + r + b / n + (a + w / n) * W) := by
  field_simp
  ring

end ThroughputOfASupplyLimitedBatch
